import Mathlib

/-!
# Interband absorption and oscillator strength in a crystal

Independent electrons in a crystal absorb light of zero wave vector and linear polarisation through transitions from occupied to empty bands. The field is F0 cos(w t), with amplitude F0 and angular frequency w. The transition rate is taken from the golden rule, and ε₂ is the interband part of the imaginary relative dielectric function. SI units are used: hb is the reduced Planck constant, ee the elementary charge, mm the free-electron mass and ez the vacuum permittivity. Dl is the energy difference between the final and the initial state of a transition.

Let p be the momentum matrix element along the polarisation. In the first theorem, Msq is the sum of |p|² δ(Dl − hb w) over all allowed transitions, divided by the crystal volume. In the second, Msq is |p|² of a single transition, divided by the crystal volume.
-/

open Real

namespace InterbandAbsorptionAndOscillatorStrengthIn

/-- With ε₂ = π ee² Msq / (ez mm² w²), the absorbed power density ez w ε₂ F0² / 2 equals the photon energy times the golden-rule transition rate per volume. -/
theorem absorbed_power_eq_golden_rule_power (w F0 Msq hb ee mm ez : ℝ) (hw : 0 < w) (hF0 : 0 < F0) (hMsq : 0 < Msq) (hhb : 0 < hb)
    (hee : 0 < ee) (hmm : 0 < mm) (hez : 0 < ez) :
    ez * w * F0 ^ 2 / 2 * (π * ee ^ 2 * Msq / (ez * mm ^ 2 * w ^ 2)) = hb * w * (2 * π / hb) * (ee * F0 / (2 * mm * w)) ^ 2 * Msq := by
  field_simp

/-- The term π ee² Msq / (ez mm² Dl), which a single transition contributes to the integral of w ε₂ over w, equals π ee² / (2 ez mm) times the oscillator strength per volume, 2 Msq / (mm Dl). -/
theorem first_moment_term_eq_oscillator_strength_term (Msq ee mm ez Dl : ℝ) (hMsq : 0 < Msq) (hee : 0 < ee) (hmm : 0 < mm) (hez : 0 < ez)
    (hDl : 0 < Dl) :
    π * ee ^ 2 / (ez * mm ^ 2) * Msq / Dl = π / 2 * ee ^ 2 / (ez * mm) * (2 * Msq / (mm * Dl)) := by
  ring

end InterbandAbsorptionAndOscillatorStrengthIn
